import Mathlib

/-!
# Steady diffusion of nitrogen radicals through a recombining oxide on SiC

Nitrogen radicals diffuse through a uniform oxide of thickness X to its interface with SiC. The depth x runs from the outer oxide surface (x = 0) to the interface (x = X), and fluxes towards the SiC are positive. The radicals obey Fick's law with constant diffusivity D and recombine by a first-order process with lifetime τ, so their diffusion length is L = √(Dτ). Their concentration just inside the outer surface is held at cs. The interface consumes them at a rate per area of k times the concentration there.

The steady concentration at depth x is prof = cs·[cosh((X − x)/L) + (kL/D)·sinh((X − x)/L)]/Fden, with the dimensionless denominator Fden = cosh(X/L) + (kL/D)·sinh(X/L). For the start-up from an empty oxide, the radicals are weighted with the function φ(x) = (kL/D)·sinh(x/L)/Fden.
-/

open Real

namespace SteadyDiffusionOfNitrogenRadicalsThrough

/-- At the outer oxide surface, the steady concentration profile takes the value cs. -/
theorem profile_at_outer_surface (X L D k cs : ℝ) (hX : 0 < X) (hL : 0 < L) (hD : 0 < D) (hk : 0 < k) (hcs : 0 < cs) :
    cs * (cosh ((X - 0) / L) + k * L / D * sinh ((X - 0) / L)) / (cosh (X / L) + k * L / D * sinh (X / L)) = cs := by
  field_simp
  ring

/-- For the steady profile, the diffusion flux arriving at the interface equals k times the radical concentration there. -/
theorem diffusion_flux_eq_reaction_rate_at_interface (X L D k cs : ℝ) (hX : 0 < X) (hL : 0 < L) (hD : 0 < D) (hk : 0 < k) (hcs : 0 < cs) :
    (-D) * deriv (fun x ↦ cs * (cosh ((X - x) / L) + k * L / D * sinh ((X - x) / L)) / (cosh (X / L) + k * L / D * sinh (X / L))) X = k * (cs * (cosh ((X - X) / L) + k * L / D * sinh ((X - X) / L)) / (cosh (X / L) + k * L / D * sinh (X / L))) := by
  have hder : HasDerivAt (fun x ↦ cs * (cosh ((X - x) / L) + k * L / D * sinh ((X - x) / L)) / (cosh (X / L) + k * L / D * sinh (X / L))) _ X :=
    (((((hasDerivAt_id' _).const_sub X).div_const L).cosh.fun_add ((((hasDerivAt_id' _).const_sub X).div_const L).sinh.const_mul (k * L / D))).const_mul cs).div_const (cosh (X / L) + k * L / D * sinh (X / L))
  rw [hder.deriv]
  simp only [Real.sinh_eq, Real.cosh_eq, Real.tanh_eq_sinh_div_cosh]
  field_simp
  ring

/-- For the steady profile, the diffusion flux entering the oxide at its outer surface is (D·cs/L)·[sinh(X/L) + (kL/D)·cosh(X/L)]/Fden. -/
theorem flux_entering_at_outer_surface (X L D k cs Fden : ℝ) (hX : 0 < X) (hL : 0 < L) (hD : 0 < D) (hk : 0 < k) (hcs : 0 < cs)
    (eFden : Fden = cosh (X / L) + k * L / D * sinh (X / L)) :
    (-D) * deriv (fun x ↦ cs * (cosh ((X - x) / L) + k * L / D * sinh ((X - x) / L)) / (cosh (X / L) + k * L / D * sinh (X / L))) 0 = D * cs / L * (sinh (X / L) + k * L / D * cosh (X / L)) / Fden := by
  subst eFden
  have hder : HasDerivAt (fun x ↦ cs * (cosh ((X - x) / L) + k * L / D * sinh ((X - x) / L)) / (cosh (X / L) + k * L / D * sinh (X / L))) _ 0 :=
    (((((hasDerivAt_id' _).const_sub X).div_const L).cosh.fun_add ((((hasDerivAt_id' _).const_sub X).div_const L).sinh.const_mul (k * L / D))).const_mul cs).div_const (cosh (X / L) + k * L / D * sinh (X / L))
  rw [hder.deriv]
  ring

/-- The function −cs·L·[sinh((X − x)/L) + (kL/D)·cosh((X − x)/L)]/Fden has the steady radical concentration prof as its derivative with respect to the depth x. -/
theorem antiderivative_of_concentration_profile (x X L D k cs Fden prof : ℝ) (hx : 0 < x) (hX : 0 < X) (hL : 0 < L) (hD : 0 < D)
    (hk : 0 < k) (hcs : 0 < cs) (eFden : Fden = cosh (X / L) + k * L / D * sinh (X / L))
    (eprof : prof = cs * (cosh ((X - x) / L) + k * L / D * sinh ((X - x) / L)) / Fden) :
    deriv (fun x ↦ (-cs) * L * (sinh ((X - x) / L) + k * L / D * cosh ((X - x) / L)) / (cosh (X / L) + k * L / D * sinh (X / L))) x = prof := by
  subst eprof eFden
  have hder : HasDerivAt (fun x ↦ (-cs) * L * (sinh ((X - x) / L) + k * L / D * cosh ((X - x) / L)) / (cosh (X / L) + k * L / D * sinh (X / L))) _ x :=
    (((((hasDerivAt_id' _).const_sub X).div_const L).sinh.fun_add ((((hasDerivAt_id' _).const_sub X).div_const L).cosh.const_mul (k * L / D))).const_mul ((-cs) * L)).div_const (cosh (X / L) + k * L / D * sinh (X / L))
  rw [hder.deriv]
  field_simp
  ring

/-- The denominator Fden equals half the sum of (1 + kL/D)·exp(X/L) and (1 − kL/D)·exp(−X/L). -/
theorem denominator_in_exponentials (X L D k Fden : ℝ) (hX : 0 < X) (hL : 0 < L) (hD : 0 < D) (hk : 0 < k)
    (eFden : Fden = cosh (X / L) + k * L / D * sinh (X / L)) :
    Fden = ((1 + k * L / D) * exp (X / L) + (1 - k * L / D) * exp ((-X) / L)) / 2 := by
  subst eFden
  simp only [Real.sinh_eq, Real.cosh_eq, Real.tanh_eq_sinh_div_cosh]
  field_simp
  ring

/-- At the interface, the weight function φ satisfies D·φ′(X) = k·[1 − φ(X)], where the prime denotes the derivative with respect to x. -/
theorem weight_function_interface_condition (X L D k : ℝ) (hX : 0 < X) (hL : 0 < L) (hD : 0 < D) (hk : 0 < k) :
    D * deriv (fun x ↦ k * L / D * sinh (x / L) / (cosh (X / L) + k * L / D * sinh (X / L))) X = k * (1 - k * L / D * sinh (X / L) / (cosh (X / L) + k * L / D * sinh (X / L))) := by
  have hder : HasDerivAt (fun x ↦ k * L / D * sinh (x / L) / (cosh (X / L) + k * L / D * sinh (X / L))) _ X :=
    (((hasDerivAt_id' _).div_const L).sinh.const_mul (k * L / D)).div_const (cosh (X / L) + k * L / D * sinh (X / L))
  rw [hder.deriv]
  field_simp
  ring

end SteadyDiffusionOfNitrogenRadicalsThrough
